import Mathlib

/-!
# Linear growth rate in the Ohta–Kawasaki model of a diblock copolymer

A symmetric diblock copolymer has composition φ (zero mean, one dimension, periodic) and free-energy density −(aa/2)φ² + (u/4)φ⁴ + (kk/2)(φ′)² + (BB/2)φψ, with −ψ″ = φ. Conserved dynamics with mobility M, linearised about φ = 0, gives a mode the growth rate M(aa·x − kk·x² − BB), taken here as a premise. In this rate and the first theorem, x is the squared wavenumber or, on a ring of sites, an eigenvalue of the negative discrete Laplacian. The rate at the vertex of this parabola is M(aa²/(4·kk) − BB), and the quench depth is ε = 1 − 4·kk·BB/aa². In the second theorem, x is instead the temperature rise above a reference temperature: aa is replaced by aa − cc·x, while kk, BB and M stay constant. The parameters aa, kk, BB, cc are positive.
-/

open Real

namespace LinearGrowthRateInTheOhta

/-- The growth rate divided by the mobility, aa·x − kk·x² − BB, equals aa²/(4·kk) − BB minus kk times the square of x − aa/(2·kk). -/
theorem growth_rate_vertex_form (x aa kk BB : ℝ) (hx : 0 < x) (haa : 0 < aa) (hkk : 0 < kk) (hBB : 0 < BB) :
    aa * x - kk * x ^ 2 - BB = aa ^ 2 / (4 * kk) - BB - kk * (x - aa / (2 * kk)) ^ 2 := by
  field_simp
  ring

/-- For nonzero quench depth ε, the temperature derivative of the peak growth rate per unit mobility, divided by that quantity itself, equals −2·cc/(aa·ε) at the reference temperature x = 0. -/
theorem peak_rate_logarithmic_temperature_derivative (aa kk BB cc : ℝ) (haa : 0 < aa) (hkk : 0 < kk) (hBB : 0 < BB) (hcc : 0 < cc)
    (hne : aa ^ 2 / (4 * kk) - BB ≠ 0) (hne1 : aa * (1 - 4 * kk * BB / aa ^ 2) ≠ 0) :
    deriv (fun x ↦ (aa - cc * x) ^ 2 / (4 * kk) - BB) 0 / (aa ^ 2 / (4 * kk) - BB) = (-2) * cc / (aa * (1 - 4 * kk * BB / aa ^ 2)) := by
  have hder : HasDerivAt (fun x ↦ (aa - cc * x) ^ 2 / (4 * kk) - BB) _ 0 :=
    (((((hasDerivAt_id' _).const_mul cc).const_sub aa).fun_pow 2).div_const (4 * kk)).sub_const BB
  rw [hder.deriv]
  field_simp
  ring

end LinearGrowthRateInTheOhta
